import Mathlib

/-!
# Two steps in the Klein–Gordon Coulomb problem at and above critical coupling

A spinless particle of mass m and energy E obeys the Klein–Gordon equation (ħ = c = 1) in the field of a charged shell of radius a, with coupling g = Zα. Its radial function, of angular momentum l, is w divided by the square root of the radius.

At critical coupling g = l + ½, the exterior w near the centre is, to leading order, proportional to 1 + b·log r. Here r is m times the radius, z = ma, and log is the natural logarithm. The interior solution prescribes the value sa of r·w′/w at the shell (w′ = dw/dr).

For g > l + ½, et is η = √(g² − (l + ½)²). The real number y stands for k + ½ − λ, with λ = gE/√(m² − E²) and k = 0, 1, 2, …, in a series for the derivative of the decaying solution's phase with respect to λ.
-/

open Real

namespace TwoStepsInTheKleinGordon

/-- For z > 0 and sa > 0, the function w(r) = 1 + b·log r with b = sa/(1 − sa·log z) satisfies the matching condition z·w′(z)/w(z) = sa at the shell, provided 1 − sa·log z and w(z) are nonzero. -/
theorem critical_log_solution_satisfies_shell_matching (z sa : ℝ) (hz : 0 < z) (hsa : 0 < sa) (hne : 1 + sa / (1 - sa * log z) * log z ≠ 0)
    (hne1 : 1 - sa * log z ≠ 0) :
    z * deriv (fun r ↦ 1 + sa / (1 - sa * log z) * log r) z / (1 + sa / (1 - sa * log z) * log z) = sa := by
  have hder : HasDerivAt (fun r ↦ 1 + sa / (1 - sa * log z) * log r) _ z :=
    (((hasDerivAt_id' _).log (by positivity)).const_mul (sa / (1 - sa * log z))).const_add 1
  rw [hder.deriv]
  field_simp
  ring

/-- For η > 0 and h(t) = t/(t² + η² + ¼), the difference h(y − ½) − h(y + ½) equals (y² − η² − ½)/((y² + η²)² + η² + ¼), the three denominators being nonzero. -/
theorem telescoping_difference_as_single_fraction (et y : ℝ) (het : 0 < et) (hne : (y - 1 / 2) ^ 2 + et ^ 2 + 1 / 4 ≠ 0)
    (hne1 : (y + 1 / 2) ^ 2 + et ^ 2 + 1 / 4 ≠ 0)
    (hne2 : (y ^ 2 + et ^ 2) ^ 2 + et ^ 2 + 1 / 4 ≠ 0) :
    (y - 1 / 2) / ((y - 1 / 2) ^ 2 + et ^ 2 + 1 / 4) - (y + 1 / 2) / ((y + 1 / 2) ^ 2 + et ^ 2 + 1 / 4) = (y ^ 2 - et ^ 2 - 1 / 2) / ((y ^ 2 + et ^ 2) ^ 2 + et ^ 2 + 1 / 4) := by
  field_simp
  ring

end TwoStepsInTheKleinGordon
